import Mathlib

/-!
# Buffer depth between a fast write clock and a slower read clock

A first-in, first-out buffer, empty at first, takes a burst of n0 words, one per write edge, and is read by a slower clock. The write period is p, the read period q, and r is the read frequency divided by the write frequency. Word k, counted from 0, is due at time k·p; k is treated as a real number. The buffer has d0 slots, so word k needs the report that word k − d0 has been read. e0 is the first read edge at which word 0 is certain to be visible, and b0 is the latency of a read report. The report lateness is e0 + (k − d0)·q + b0 − k·p, the latest time at which the report becomes usable minus the due time. s is the read frequency times the sum of the write-report and read-report latencies. The depth bound for all clock phases is 1 + (n0 − 1)(1 − r) + s. With continuous flow, the writer sees the occupancy n0(1 − r) + s at the end of the burst.
-/

open Real

namespace BufferDepthBetweenAFastWrite

/-- The derivative of the report lateness with respect to the word number k is the read period minus the write period. -/
theorem deriv_report_lateness_eq_read_period_sub_write_period (p q k d0 e0 b0 : ℝ) (hp : 0 < p) (hq : 0 < q) (hk : 0 < k) (hd0 : 0 < d0) (he0 : 0 < e0)
    (hb0 : 0 < b0) :
    deriv (fun k ↦ e0 + (k - d0) * q + b0 - k * p) k = q - p := by
  have hder : HasDerivAt (fun k ↦ e0 + (k - d0) * q + b0 - k * p) _ k :=
    (((((hasDerivAt_id' _).sub_const d0).mul_const q).const_add e0).add_const b0).fun_sub ((hasDerivAt_id' _).mul_const p)
  rw [hder.deriv]
  ring

/-- The depth bound for all clock phases equals the continuous-flow occupancy seen by the writer at the end of the burst plus the ratio of read to write frequency. -/
theorem depth_bound_eq_continuous_occupancy_add_frequency_ratio (n0 r s : ℝ) (hn0 : 0 < n0) (hr : 0 < r) (hs : 0 < s) :
    1 + (n0 - 1) * (1 - r) + s = n0 * (1 - r) + s + r := by
  ring

end BufferDepthBetweenAFastWrite
